import Mathlib

/-!
# Charge balance and nitrogen content of nitrogen-doped ZrO₂

A film of ZrO₂ composition has two anion sites per Zr atom. Nitrogen occupies a fraction y of all anion sites, which makes 2y nitrogen atoms per Zr. The formal charges are Zr⁴⁺, O²⁻ and N³⁻, and empty anion sites compensate the additional negative charge of the nitrogen. One empty site balances two nitrogen atoms, so there are y empty sites and 2 − 3y oxygen atoms per Zr. The theorems concern the charge and the atomic fraction of nitrogen in this composition.
-/

open Real

namespace ChargeBalanceAndNitrogenContentOf

/-- With 2 − 3y O²⁻ ions and 2y N³⁻ ions per Zr, the total negative charge has magnitude 4 in units of the elementary charge, equal to the charge of one Zr⁴⁺ ion. -/
theorem anion_charge_per_zr_eq_four (y : ℝ) (hy : 0 < y) :
    2 * (2 - 3 * y) + 3 * (2 * y) = 4 := by
  ring

/-- The atomic fraction of nitrogen, which is 2y nitrogen atoms divided by the total number of Zr, O and N atoms per Zr, equals 2y/(3 − y). -/
theorem nitrogen_atomic_fraction_eq (y : ℝ) (hy : 0 < y) (hne : 1 + (2 - 3 * y) + 2 * y ≠ 0) (hne1 : 3 - y ≠ 0) :
    2 * y / (1 + (2 - 3 * y) + 2 * y) = 2 * y / (3 - y) := by
  ring

end ChargeBalanceAndNitrogenContentOf
